import Mathlib

/-!
# Conductor loss of a coaxial via as a function of its radius ratio

A coaxial via has core radius a, shield inner radius b and a homogeneous filling of wave impedance η. In the theorems, x = b/a is the radius ratio (physically x > 1), k = R_b/R_a is the ratio of the shield's surface resistance to the core's, and log is the natural logarithm, ln. Frequency and materials are fixed. The premises are strong skin effect and transverse fields equal to those of the lossless line. The attenuation due to the conductors is then taken as α = (R_a/2ηb)·f(x), with f(x) = (x + k)/ln x, a form suited to a fixed shield. For a fixed core, the same attenuation reads α = (R_a/2ηa)·(1 + k/x)/ln x. The core's share of the conductor heat is x/(x + k). The stationarity condition for f is ln x = 1 + k/x, that is, k = x(ln x − 1).
-/

open Real

namespace ConductorLossOfACoaxialVia

/-- For k > 0, x > 0 and ln x ≠ 0, the fixed-shield loss factor f(x) = (x + k)/ln x has derivative (ln x − 1 − k/x)/(ln x)² with respect to x. -/
theorem deriv_loss_factor_at_fixed_shield (x k : ℝ) (hx : 0 < x) (hk : 0 < k) (hne : log x ≠ 0) (hne1 : (log x) ^ 2 ≠ 0) :
    deriv (fun x ↦ (x + k) / log x) x = (log x - 1 - k / x) / (log x) ^ 2 := by
  have hder : HasDerivAt (fun x ↦ (x + k) / log x) _ x :=
    ((hasDerivAt_id' _).add_const k).fun_div ((hasDerivAt_id' _).log (by positivity)) hne
  rw [hder.deriv]
  field_simp
  ring

/-- For k > 0 and x > 0, the numerator ln x − 1 − k/x of f′(x) has derivative 1/x + k/x² with respect to x. -/
theorem deriv_numerator_of_loss_factor_slope (x k : ℝ) (hx : 0 < x) (hk : 0 < k) :
    deriv (fun x ↦ log x - 1 - k / x) x = 1 / x + k / x ^ 2 := by
  have hder : HasDerivAt (fun x ↦ log x - 1 - k / x) _ x :=
    (((hasDerivAt_id' _).log (by positivity)).sub_const 1).fun_sub ((hasDerivAt_const _ k).fun_div (hasDerivAt_id' _) (by positivity))
  rw [hder.deriv]
  ring

/-- With k replaced by x(ln x − 1), as the stationarity condition requires, the loss factor (x + k)/ln x equals the radius ratio x, for x > 0 and ln x ≠ 0. -/
theorem loss_factor_eq_radius_ratio_at_stationary_point (x : ℝ) (hx : 0 < x) (hne : log x ≠ 0) :
    (x + x * (log x - 1)) / log x = x := by
  field_simp
  ring

/-- With k replaced by x(ln x − 1), the core's share x/(x + k) of the conductor heat equals 1/ln x, for x > 0 and nonzero denominators. -/
theorem core_heat_share_eq_inv_log_at_stationary_point (x : ℝ) (hx : 0 < x) (hne : x + x * (log x - 1) ≠ 0) (hne1 : log x ≠ 0) :
    x / (x + x * (log x - 1)) = 1 / log x := by
  grind

/-- For k > 0, x > 0 and ln x ≠ 0, the fixed-core loss factor (1 + k/x)/ln x has derivative −k/(x² ln x) − (1 + k/x)/(x (ln x)²) with respect to x. -/
theorem deriv_loss_factor_at_fixed_core (x k : ℝ) (hx : 0 < x) (hk : 0 < k) (hne : log x ≠ 0) (hne1 : x ^ 2 * log x ≠ 0)
    (hne2 : x * (log x) ^ 2 ≠ 0) :
    deriv (fun x ↦ (1 + k / x) / log x) x = (-k) / (x ^ 2 * log x) - (1 + k / x) / (x * (log x) ^ 2) := by
  have hder : HasDerivAt (fun x ↦ (1 + k / x) / log x) _ x :=
    (((hasDerivAt_const _ k).fun_div (hasDerivAt_id' _) (by positivity)).const_add 1).fun_div ((hasDerivAt_id' _).log (by positivity)) hne
  rw [hder.deriv]
  field_simp
  ring

end ConductorLossOfACoaxialVia
